import Mathlib

/-!
# Isothermal solidification of a liquid layer: starting width and an identity for the growth constant

A molten foil of thickness hh lies between two identical parent solids at constant temperature, with equal atom density in all phases. It dissolves parent material, before any solute diffuses into the solids, until it reaches the equilibrium liquid composition at full width ws. Compositions are solute atom fractions: cz in the parent, cz + p in the equilibrium liquid and cz + p + q in the foil.

Solute then diffuses into the parents with constant coefficient D, and each planar interface advances by 2k√(Dt) in time t, where k is the growth constant. The time for a fixed interface to absorb all excess solute, divided by the closing time of the liquid, is (√π·k + 1/G)², with G = exp(k²)(1 + erf k). For 0 < k < 1/√π, the product (1 − k²)(1 − 2k/√π) bounds 1/G from below; this bound is not proved here.
-/

open Real

namespace IsothermalSolidificationOfALiquidLayer

/-- For positive p, q, cz and hh, the liquid width ws = hh·(p + q)/p satisfies the solute balance: the solute in the foil plus that in the dissolved parent thickness ws − hh equals the solute in a liquid of width ws and fraction cz + p. -/
theorem starting_width_conserves_solute (p q cz hh ws : ℝ) (hp : 0 < p) (hq : 0 < q) (hcz : 0 < cz) (hhh : 0 < hh)
    (ews : ws = hh * (p + q) / p) :
    (cz + p + q) * hh + cz * (ws - hh) = (cz + p) * ws := by
  subst ews
  field_simp
  ring

/-- For a positive growth constant k, the sum √π·k + (1 − k²)(1 − 2k/√π), less its cubic term 2k³/√π, equals 1 + k((π − 2)/√π − k). -/
theorem growth_constant_bound_expression_without_cubic_term (k : ℝ) (hk : 0 < k) :
    √π * k + (1 - k ^ 2) * (1 - 2 * k / √π) - 2 * k ^ 3 / √π = 1 + k * ((π - 2) / √π - k) := by
  field_simp
  rw [Real.sq_sqrt (by positivity)]
  ring

end IsothermalSolidificationOfALiquidLayer
